import Mathlib

/-!
# Voltage of an n-well diode string with Darlington loss

In a string of m p⁺/n-well diodes on a grounded p-type substrate, each diode is also a vertical pnp transistor that loses part of its current to the substrate. The n-well contact of each diode feeds the p⁺ emitter of the next, and the last n-well contact is grounded. The diodes are identical and at one temperature, series resistance is neglected, and the collector junctions are at zero or reverse bias.

The constant gain b is the collector current divided by the base current, and vt is the thermal voltage kT/q. The emitter current is i0·exp(V/vt) at emitter–base voltage V, and is much larger than i0. The input current is x, and w = vt·log(x/i0) is the voltage across the first diode, which carries all of x. The string voltage is then m·w − m(m − 1)/2·vt·log(b + 1).
-/

open Real

namespace VoltageOfAnNWellDiode

/-- At the same input current, the string voltage for m diodes minus that for m − 1 diodes equals the first diode's voltage minus (m − 1)·vt·log(b + 1). -/
theorem string_voltage_sub_one_diode_fewer (b vt w m : ℝ) (hb : 0 < b) (hvt : 0 < vt) (hw : 0 < w) (hm : 0 < m) :
    m * w - m * (m - 1) / 2 * vt * log (b + 1) - ((m - 1) * w - (m - 1) * (m - 2) / 2 * vt * log (b + 1)) = w - (m - 1) * vt * log (b + 1) := by
  ring

/-- The derivative of the string voltage with respect to the input current x is m·vt/x. -/
theorem deriv_string_voltage_wrt_input_current (x b vt i0 m : ℝ) (hx : 0 < x) (hb : 0 < b) (hvt : 0 < vt) (hi0 : 0 < i0) (hm : 0 < m) :
    deriv (fun x ↦ m * vt * log (x / i0) - m * (m - 1) / 2 * vt * log (b + 1)) x = m * vt / x := by
  have hder : HasDerivAt (fun x ↦ m * vt * log (x / i0) - m * (m - 1) / 2 * vt * log (b + 1)) _ x :=
    ((((hasDerivAt_id' _).div_const i0).log (by positivity)).const_mul (m * vt)).sub_const (m * (m - 1) / 2 * vt * log (b + 1))
  rw [hder.deriv]
  field_simp

end VoltageOfAnNWellDiode
